import Mathlib

/-!
# Electron cooling in the two-temperature model

After a laser pulse, the electrons of a uniform metal film, at temperature Te, lose energy only by emitting and absorbing phonons. A bath holds the lattice at temperature Tl. The electrons have a constant density of states and the Fermi–Dirac distribution f(ε) = 1/(exp(ε/(kB·Te)) + 1), with ε measured from the Fermi level and kB Boltzmann's constant.

For a phonon of energy E, set a = exp(ε/(kB·Te)) and b = exp(E/(kB·Te)), so f(ε) = 1/(a + 1) and f(ε + E) = 1/(a·b + 1).

Per unit volume, the electron heat capacity is gs·Te and, for constant coupling strength and E ≪ kB·Tl, the power given to the lattice is Gs·(Te − Tl), with constants gs and Gs. The energy balance in time t is gs·Te·dTe/dt = −Gs·(Te − Tl). The excess temperature is v = Te − Tl, with initial value v0.
-/

open Real

namespace ElectronCoolingInTheTwoTemperature

/-- The Fermi factor for phonon emission, f(ε + E)·[1 − f(ε)], multiplied by b − 1, equals the occupation difference f(ε) − f(ε + E). -/
theorem emission_fermi_factor_identity (a b : ℝ) (ha : 0 < a) (hb : 0 < b) :
    1 / (a * b + 1) * (1 - 1 / (a + 1)) * (b - 1) = 1 / (a + 1) - 1 / (a * b + 1) := by
  field_simp
  ring

/-- The Fermi factor for phonon absorption, f(ε)·[1 − f(ε + E)], multiplied by b − 1, equals b times the occupation difference f(ε) − f(ε + E). -/
theorem absorption_fermi_factor_identity (a b : ℝ) (ha : 0 < a) (hb : 0 < b) :
    1 / (a + 1) * (1 - 1 / (a * b + 1)) * (b - 1) = b * (1 / (a + 1) - 1 / (a * b + 1)) := by
  field_simp
  ring

/-- For positive v, v0, Tl, gs and Gs, the cooling time t(v) = (gs/Gs)·(v0 − v + Tl·ln(v0/v)) has the derivative −gs·(Tl + v)/(Gs·v) with respect to the excess temperature v. This is the reciprocal of the rate dTe/dt in the energy balance. -/
theorem deriv_cooling_time_wrt_excess_temperature (v v0 Tl gs Gs : ℝ) (hv : 0 < v) (hv0 : 0 < v0) (hTl : 0 < Tl) (hgs : 0 < gs)
    (hGs : 0 < Gs) :
    deriv (fun v ↦ gs / Gs * (v0 - v + Tl * log (v0 / v))) v = (-gs) * (Tl + v) / (Gs * v) := by
  have hder : HasDerivAt (fun v ↦ gs / Gs * (v0 - v + Tl * log (v0 / v))) _ v :=
    (((hasDerivAt_id' _).const_sub v0).fun_add ((((hasDerivAt_const _ v0).fun_div (hasDerivAt_id' _) (by positivity)).log (by positivity)).const_mul Tl)).const_mul (gs / Gs)
  rw [hder.deriv]
  field_simp
  ring

end ElectronCoolingInTheTwoTemperature
